import Mathlib

/-!
# Steady vacancy pile-up with site exclusion between blocking electrodes

Vacancies of charge q > 0 hop in a layer of thickness L between blocking electrodes, at temperature T and voltage V. Each site holds at most one vacancy, vacancies do not otherwise interact, and local charge compensation keeps the field uniform. In the continuum limit, zero flux means θ′ = uθ(1 − θ) for the occupied fraction θ of sites.

Here x is the distance from the anode divided by L, and primes denote derivatives with respect to x. The reduced bias is u = qV/kT (k is Boltzmann's constant), and m is the mean occupation. The steady occupation is th when written with s, the reduced position of half filling, and thc when written with m. wsym stands for exp(u·s). psis is the steady form of the Cole–Hopf function exp(uC), where C integrates θ from 0 to x.
-/

open Real

namespace SteadyVacancyPileUpWithSite

/-- For positive x, u and s, the occupation profile th = 1/[1 + exp(u(s − x))] has the derivative u·th·(1 − th) with respect to x, as the zero-flux equation requires. -/
theorem logistic_profile_satisfies_zero_flux_equation (x u s th : ℝ) (hx : 0 < x) (hu : 0 < u) (hs : 0 < s)
    (eth : th = 1 / (1 + exp (u * (s - x)))) :
    deriv (fun x ↦ 1 / (1 + exp (u * (s - x)))) x = u * th * (1 - th) := by
  subst eth
  have hder : HasDerivAt (fun x ↦ 1 / (1 + exp (u * (s - x)))) _ x :=
    (hasDerivAt_const _ 1).fun_div ((((hasDerivAt_id' _).const_sub s).const_mul u).exp.const_add 1) (by positivity)
  rw [hder.deriv]
  field_simp
  ring

/-- For positive m and u and nonzero denominators, the constant wsym = [exp(u) − exp(m·u)]/[exp(m·u) − 1] satisfies (wsym + exp(u))/(wsym + 1) = exp(m·u), the algebraic form of the condition that the mean occupation is m. -/
theorem profile_constant_satisfies_mean_occupation_condition (m u wsym : ℝ) (hm : 0 < m) (hu : 0 < u) (hne : exp (m * u) - 1 ≠ 0)
    (hne1 : wsym + 1 ≠ 0) (ewsym : wsym = (exp u - exp (m * u)) / (exp (m * u) - 1)) :
    (wsym + exp u) / (wsym + 1) = exp (m * u) := by
  subst ewsym
  grind

/-- For positive m and u and nonzero denominators, the steady profile written with m takes the value [exp(m·u) − 1]/[exp(u) − 1] at the anode, x = 0. -/
theorem steady_occupation_at_anode (m u : ℝ) (hm : 0 < m) (hu : 0 < u)
    (hne : exp u - exp (m * u) + (exp (m * u) - 1) * exp (u * 0) ≠ 0) (hne1 : exp u - 1 ≠ 0) :
    (exp (m * u) - 1) * exp (u * 0) / (exp u - exp (m * u) + (exp (m * u) - 1) * exp (u * 0)) = (exp (m * u) - 1) / (exp u - 1) := by
  norm_num

/-- For positive x, m and u and nonzero denominators, the function psis = 1 + [exp(m·u) − 1][exp(u·x) − 1]/[exp(u) − 1] gives psis′/(u·psis) = thc, the steady occupation written with m. -/
theorem steady_cole_hopf_function_gives_steady_profile (x m u psis thc : ℝ) (hx : 0 < x) (hm : 0 < m) (hu : 0 < u) (hne : exp u - 1 ≠ 0)
    (hne1 : exp u - exp (m * u) + (exp (m * u) - 1) * exp (u * x) ≠ 0) (hne2 : u * psis ≠ 0)
    (epsis : psis = 1 + (exp (m * u) - 1) * (exp (u * x) - 1) / (exp u - 1))
    (ethc : thc = (exp (m * u) - 1) * exp (u * x) / (exp u - exp (m * u) + (exp (m * u) - 1) * exp (u * x))) :
    deriv (fun x ↦ 1 + (exp (m * u) - 1) * (exp (u * x) - 1) / (exp u - 1)) x / (u * psis) = thc := by
  subst ethc epsis
  have hder : HasDerivAt (fun x ↦ 1 + (exp (m * u) - 1) * (exp (u * x) - 1) / (exp u - 1)) _ x :=
    (((((hasDerivAt_id' _).const_mul u).exp.sub_const 1).const_mul (exp (m * u) - 1)).div_const (exp u - 1)).const_add 1
  rw [hder.deriv]
  grind

end SteadyVacancyPileUpWithSite
